import Mathlib

/-!
# Algebraic steps of the Kantorovich bound for steepest descent

Steepest descent with exact line search minimises a quadratic energy with symmetric, positive definite Hessian. Its eigenvectors are modes, its eigenvalues curvatures: lo is the smallest, hi the largest, lam one in between. The condition number is κ = hi/lo. A mode's weight is its share of the squared gradient length. With A and B the weighted means of curvature and inverse curvature, the fraction 1−1/(AB) of the energy above the minimum survives a step.

For three modes, lo, lam and hi carry weights w1, w2 and 1−w1−w2; Av and Bv are A and B, and Dv is the weighted mean of (λ−lo)(hi−λ)/λ over the curvatures λ, to which only lam contributes. For two modes, lo and hi carry weights p and 1−p; Atwo and Btwo are A and B.
-/

open Real

namespace AlgebraicStepsOfTheKantorovichBound

/-- For positive curvatures, (lam − lo)(hi − lam)/lam equals lo + hi − lam − lo·hi/lam. -/
theorem curvature_gap_product_expansion (lo hi lam : ℝ) (hlo : 0 < lo) (hhi : 0 < hi) (hlam : 0 < lam) :
    (lam - lo) * (hi - lam) / lam = lo + hi - lam - lo * hi / lam := by
  field_simp
  ring

/-- For a gradient spread over three modes, Dv equals lo + hi minus the mean curvature Av minus lo·hi times the mean inverse curvature Bv. -/
theorem three_mode_gap_mean_from_curvature_means (lo hi lam w1 w2 Av Bv Dv : ℝ) (hlo : 0 < lo) (hhi : 0 < hi) (hlam : 0 < lam)
    (hw1 : 0 < w1) (hw2 : 0 < w2) (eAv : Av = w1 * lo + w2 * lam + (1 - w1 - w2) * hi)
    (eBv : Bv = w1 / lo + w2 / lam + (1 - w1 - w2) / hi)
    (eDv : Dv = w2 * (lam - lo) * (hi - lam) / lam) :
    Dv = lo + hi - Av - lo * hi * Bv := by
  subst eDv eBv eAv
  field_simp
  ring

/-- For a gradient spread over three modes, (lo + hi)² − 4·lo·hi·Av·Bv is the sum of Dv·(2(lo + hi) − Dv) and the square of Av − lo·hi·Bv. -/
theorem three_mode_kantorovich_identity (lo hi lam w1 w2 Av Bv Dv : ℝ) (hlo : 0 < lo) (hhi : 0 < hi) (hlam : 0 < lam)
    (hw1 : 0 < w1) (hw2 : 0 < w2) (eAv : Av = w1 * lo + w2 * lam + (1 - w1 - w2) * hi)
    (eBv : Bv = w1 / lo + w2 / lam + (1 - w1 - w2) / hi)
    (eDv : Dv = w2 * (lam - lo) * (hi - lam) / lam) :
    (lo + hi) ^ 2 - 4 * lo * hi * Av * Bv = Dv * (2 * (lo + hi) - Dv) + (Av - lo * hi * Bv) ^ 2 := by
  subst eDv eBv eAv
  field_simp
  ring

/-- The factor 1 − 4·lo·hi/(lo + hi)² equals ((κ − 1)/(κ + 1))², where κ = hi/lo is the condition number. -/
theorem kantorovich_factor_from_condition_number (lo hi : ℝ) (hlo : 0 < lo) (hhi : 0 < hi) :
    1 - 4 * lo * hi / (lo + hi) ^ 2 = ((hi / lo - 1) / (hi / lo + 1)) ^ 2 := by
  field_simp
  ring

/-- For a gradient on the softest and stiffest modes only, the mean curvature minus lo·hi times the mean inverse curvature equals (1 − 2p)(hi − lo), the difference of the weights times the difference of the curvatures. -/
theorem two_mode_difference_of_means (lo hi p Atwo Btwo : ℝ) (hlo : 0 < lo) (hhi : 0 < hi) (hp : 0 < p)
    (eAtwo : Atwo = p * lo + (1 - p) * hi) (eBtwo : Btwo = p / lo + (1 - p) / hi) :
    Atwo - lo * hi * Btwo = (1 - 2 * p) * (hi - lo) := by
  subst eBtwo eAtwo
  field_simp
  ring

/-- For a gradient on the softest and stiffest modes only, the product of the mean curvature and the mean inverse curvature equals 1 + p(1 − p)(κ − 1)²/κ, where κ = hi/lo. -/
theorem two_mode_product_of_means (lo hi p Atwo Btwo : ℝ) (hlo : 0 < lo) (hhi : 0 < hi) (hp : 0 < p)
    (eAtwo : Atwo = p * lo + (1 - p) * hi) (eBtwo : Btwo = p / lo + (1 - p) / hi) :
    Atwo * Btwo = 1 + p * (1 - p) * (hi / lo - 1) ^ 2 / (hi / lo) := by
  subst eBtwo eAtwo
  field_simp
  ring

end AlgebraicStepsOfTheKantorovichBound
